import Mathlib

/-!
# Reconstructing the bias of a mass-flow controller

The gas flows of an etcher deviate from their setpoints s by the vector x. The fault index is Q(x) = x′Mx, where a prime denotes the transpose and M = I − ss′/(s′s) is symmetric and positive semidefinite. To test one gas line i, a trial bias b is subtracted from its deviation, giving x − b eᵢ, with eᵢ the i-th unit vector.

In the theorems, y1 is that line's component (Mx)ᵢ of the residual Mx, and m11 is the diagonal entry Mᵢᵢ, assumed positive. The biases b and the residual y1 are flows, and m11 is dimensionless. The starting point is the expansion Q(x − b eᵢ) − Q(x) = −2·b·y1 + b²·m11 for the change in the fault index. The drop in Q at b = y1/m11 is called the line's reconstruction-based contribution.
-/

open Real

namespace ReconstructingTheBiasOfAMass

/-- The change in the fault index, −2·b·y1 + b²·m11, has zero derivative with respect to the trial bias b at b = y1/m11. -/
theorem fault_index_stationary_at_reconstructed_bias (y1 m11 : ℝ) (hm11 : 0 < m11) :
    deriv (fun b ↦ (-2) * b * y1 + b ^ 2 * m11) (y1 / m11) = 0 := by
  have hder : HasDerivAt (fun b ↦ (-2) * b * y1 + b ^ 2 * m11) _ (y1 / m11) :=
    (((hasDerivAt_id' _).const_mul (-2)).mul_const y1).fun_add (((hasDerivAt_id' _).fun_pow 2).mul_const m11)
  rw [hder.deriv]
  grind

/-- At the trial bias b = y1/m11, the drop in the fault index, 2·b·y1 − b²·m11, equals y1²/m11, the squared residual of the line divided by its diagonal entry of M. -/
theorem fault_index_drop_at_reconstructed_bias (y1 m11 : ℝ) (hm11 : 0 < m11) :
    2 * (y1 / m11) * y1 - (y1 / m11) ^ 2 * m11 = y1 ^ 2 / m11 := by
  field_simp
  ring

end ReconstructingTheBiasOfAMass
